import Mathlib

/-!
# Mean squared error of a blend of target-chamber and source-chamber estimates

A film growth-rate coefficient θ in a target chamber has two independent estimates. The estimate T from the target chamber is unbiased, with variance A > 0. The estimate S from a source chamber has variance B > 0 and mean θ + D, where the chamber bias D is the source coefficient minus the target coefficient. The mean squared error of S is C = B + D².

The blend (1 − w)T + wS, with a fixed real source weight w, has mean squared error M(w) = (1 − w)²A + w²C. The theorems take this expression as given. When D² is known, the best weight is A/(A + C). When only a bound G > 0 on |D| is assumed, the weight is computed with B + G² in place of C, which gives A/(A + B + G²).
-/

open Real

namespace MeanSquaredErrorOfABlend

/-- The derivative of the blend's mean squared error with respect to the source weight w is −2(1 − w)A + 2wC. -/
theorem blend_mse_deriv (A C w : ℝ) (hA : 0 < A) (hC : 0 < C) :
    deriv (fun w ↦ (1 - w) ^ 2 * A + w ^ 2 * C) w = (-2) * (1 - w) * A + 2 * w * C := by
  have hder : HasDerivAt (fun w ↦ (1 - w) ^ 2 * A + w ^ 2 * C) _ w :=
    ((((hasDerivAt_id' _).const_sub 1).fun_pow 2).mul_const A).fun_add (((hasDerivAt_id' _).fun_pow 2).mul_const C)
  rw [hder.deriv]
  ring

/-- At zero source weight, the derivative of the mean squared error with respect to the weight is −2A, whatever the source's mean squared error C. -/
theorem blend_mse_deriv_at_zero_weight (A C : ℝ) (hA : 0 < A) (hC : 0 < C) :
    deriv (fun w ↦ (1 - w) ^ 2 * A + w ^ 2 * C) 0 = (-2) * A := by
  have hder : HasDerivAt (fun w ↦ (1 - w) ^ 2 * A + w ^ 2 * C) _ 0 :=
    ((((hasDerivAt_id' _).const_sub 1).fun_pow 2).mul_const A).fun_add (((hasDerivAt_id' _).fun_pow 2).mul_const C)
  rw [hder.deriv]
  ring

/-- The blend's mean squared error equals (A + C)(w − A/(A + C))² plus the term A − A²/(A + C), which does not depend on w. -/
theorem blend_mse_completed_square (A C w : ℝ) (hA : 0 < A) (hC : 0 < C) :
    (1 - w) ^ 2 * A + w ^ 2 * C = (A + C) * (w - A / (A + C)) ^ 2 + A - A ^ 2 / (A + C) := by
  field_simp
  ring

/-- At the source weight A/(A + B + D²), the blend's mean squared error is A(B + D²)/(A + B + D²). -/
theorem blend_mse_at_best_weight (A B D : ℝ) (hA : 0 < A) (hB : 0 < B) (hne : A + B + D ^ 2 ≠ 0) :
    (1 - A / (A + B + D ^ 2)) ^ 2 * A + (A / (A + B + D ^ 2)) ^ 2 * (B + D ^ 2) = A * (B + D ^ 2) / (A + B + D ^ 2) := by
  field_simp
  ring

/-- The target estimate's variance A exceeds the best blend's mean squared error AC/(A + C) by A²/(A + C). -/
theorem best_blend_gain_over_target (A C : ℝ) (hA : 0 < A) (hC : 0 < C) :
    A - A * C / (A + C) = A ^ 2 / (A + C) := by
  field_simp
  ring

/-- The source estimate's mean squared error C exceeds the best blend's mean squared error AC/(A + C) by C²/(A + C). -/
theorem best_blend_gain_over_source (A C : ℝ) (hA : 0 < A) (hC : 0 < C) :
    C - A * C / (A + C) = C ^ 2 / (A + C) := by
  field_simp
  ring

/-- The reciprocal of the best blend's mean squared error is the sum of the reciprocals of the two estimates' mean squared errors, 1/A + 1/(B + D²). -/
theorem best_blend_reciprocal_mse_eq_sum (A B D : ℝ) (hA : 0 < A) (hB : 0 < B) (hne : A * (B + D ^ 2) ≠ 0) (hne1 : B + D ^ 2 ≠ 0) :
    (A + B + D ^ 2) / (A * (B + D ^ 2)) = 1 / A + 1 / (B + D ^ 2) := by
  field_simp
  ring

/-- When both estimates have the same mean squared error, C = A, the best blend's mean squared error AC/(A + C) equals A/2. -/
theorem best_blend_halves_equal_mse (A : ℝ) (hA : 0 < A) :
    A * A / (A + A) = A / 2 := by
  field_simp
  ring

/-- For any source weight w, the blend's mean squared error minus the target estimate's variance A equals w((A + C)w − 2A). -/
theorem blend_mse_sub_target_mse_factored (A C w : ℝ) (hA : 0 < A) (hC : 0 < C) :
    (1 - w) ^ 2 * A + w ^ 2 * C - A = w * ((A + C) * w - 2 * A) := by
  ring

/-- With the weight A/(A + B + G²) computed from the assumed bound G, the blend's mean squared error equals the target estimate's variance A when the true squared bias is D² = A + B + 2G². -/
theorem bound_weight_mse_eq_target_at_threshold_bias (A B G : ℝ) (hA : 0 < A) (hB : 0 < B) (hG : 0 < G) :
    (1 - A / (A + B + G ^ 2)) ^ 2 * A + (A / (A + B + G ^ 2)) ^ 2 * (B + A + B + 2 * G ^ 2) = A := by
  field_simp
  ring

/-- For any source weight w, the blend's mean squared error minus the source estimate's mean squared error C equals (1 − w)((1 − w)A − (1 + w)C). -/
theorem blend_mse_sub_source_mse_factored (A C w : ℝ) (hA : 0 < A) (hC : 0 < C) :
    (1 - w) ^ 2 * A + w ^ 2 * C - C = (1 - w) * ((1 - w) * A - (1 + w) * C) := by
  ring

/-- For the source weight w = A/(A + C), the ratio (1 − w)/(1 + w) equals C/(2A + C). Here C is the positive value from which the weight is computed, B + G² when the bound G is used. -/
theorem one_sub_weight_div_one_add_weight (A C : ℝ) (hA : 0 < A) (hC : 0 < C) :
    (1 - A / (A + C)) / (1 + A / (A + C)) = C / (2 * A + C) := by
  field_simp
  ring

end MeanSquaredErrorOfABlend
